import Mathlib

/-!
# Mean and variance of the conductance of a column of tunnel junctions

A column of n active tunnel junctions sums bit products: k junctions are in the parallel state (P), with mean conductance g = 1/R_P, and n − k are in the antiparallel state (AP), with mean conductance g/(1 + t). Here t = (R_AP − R_P)/R_P is the resistance ratio. The junctions are ohmic and the wires ideal. The conductances are independent Gaussians whose standard deviation is the relative spread u times their mean, so means and variances add. The column conductance thus has mean k·g + (n − k)·g/(1 + t) and variance k·(u·g)² + (n − k)·(u·g/(1 + t))². In the theorems t, u, g, n and k are positive real numbers, and derivatives are taken with respect to the count k, treated as continuous, with the other quantities fixed.
-/

open Real

namespace MeanAndVarianceOfTheConductance

/-- The mean column conductance equals the all-antiparallel value n·g/(1 + t) plus k steps of size g·t/(1 + t). -/
theorem mean_conductance_eq_all_antiparallel_plus_steps (t g n k : ℝ) (ht : 0 < t) (hg : 0 < g) (hn : 0 < n) (hk : 0 < k) :
    k * g + (n - k) * g / (1 + t) = n * g / (1 + t) + k * g * t / (1 + t) := by
  field_simp
  ring

/-- The derivative of the mean column conductance with respect to the number k of parallel junctions is the conductance step g·t/(1 + t). -/
theorem deriv_mean_conductance_eq_step (t g n k : ℝ) (ht : 0 < t) (hg : 0 < g) (hn : 0 < n) (hk : 0 < k) :
    deriv (fun k ↦ k * g + (n - k) * g / (1 + t)) k = g * t / (1 + t) := by
  have hder : HasDerivAt (fun k ↦ k * g + (n - k) * g / (1 + t)) _ k :=
    ((hasDerivAt_id' _).mul_const g).fun_add ((((hasDerivAt_id' _).const_sub n).mul_const g).div_const (1 + t))
  rw [hder.deriv]
  field_simp
  ring

/-- The summed variances of the k parallel and n − k antiparallel junctions equal u²·g² times the factor k + (n − k)/(1 + t)². -/
theorem conductance_variance_factored (t u g n k : ℝ) (ht : 0 < t) (hu : 0 < u) (hg : 0 < g) (hn : 0 < n) (hk : 0 < k) :
    k * (u * g) ^ 2 + (n - k) * (u * g / (1 + t)) ^ 2 = u ^ 2 * g ^ 2 * (k + (n - k) / (1 + t) ^ 2) := by
  field_simp

/-- The column variance in units of u²·g², namely k + (n − k)/(1 + t)², has derivative t·(2 + t)/(1 + t)² with respect to the number k of parallel junctions. -/
theorem deriv_variance_factor_in_parallel_count (t n k : ℝ) (ht : 0 < t) (hn : 0 < n) (hk : 0 < k) :
    deriv (fun k ↦ k + (n - k) / (1 + t) ^ 2) k = t * (2 + t) / (1 + t) ^ 2 := by
  have hder : HasDerivAt (fun k ↦ k + (n - k) / (1 + t) ^ 2) _ k :=
    (hasDerivAt_id' _).fun_add (((hasDerivAt_id' _).const_sub n).div_const ((1 + t) ^ 2))
  rw [hder.deriv]
  field_simp
  ring

end MeanAndVarianceOfTheConductance
